import Mathlib

/-!
# Etch depth of SiO₂ from the surface rise of its fluorosilicate salt

HF and NH₃ vapour converts the top of a flat, uniform SiO₂ film into solid (NH₄)₂SiF₆. Conversion is complete down to a sharp front, and the salt has uniform density, stays in place and expands only along the surface normal. The expansion ratio is the salt thickness divided by the oxide depth consumed. The net rise of the surface above its original level is ss, so the depth is ss divided by the expansion ratio minus 1.

In the first theorem, a is the expansion ratio of the film. In the second, r is the salt density and w the mass of salt formed per volume of oxide consumed, so the expansion ratio is w / r. In the third, a is the expansion ratio of a dense reference oxide that forms the same salt, and p is the film density divided by the density of that oxide, so the film's own ratio is p * a.
-/

open Real

namespace EtchDepthOfSioFromThe

/-- At fixed surface rise, the logarithmic derivative of the inferred depth with respect to the logarithm of the expansion ratio a is -a / (a - 1). -/
theorem log_sensitivity_of_depth_to_expansion_ratio (a ss : ℝ) (ha : 0 < a) (hss : 0 < ss) (hne : ss / (a - 1) ≠ 0) (hne1 : a - 1 ≠ 0) :
    a * deriv (fun a ↦ ss / (a - 1)) a / (ss / (a - 1)) = (-a) / (a - 1) := by
  have hder : HasDerivAt (fun a ↦ ss / (a - 1)) _ a :=
    (hasDerivAt_const _ ss).fun_div ((hasDerivAt_id' _).sub_const 1) hne1
  rw [hder.deriv]
  field_simp
  ring

/-- At fixed surface rise and fixed w, the logarithmic derivative of the inferred depth with respect to the logarithm of the salt density r is the expansion ratio w / r divided by w / r - 1. -/
theorem log_sensitivity_of_depth_to_salt_density (ss r w : ℝ) (hss : 0 < ss) (hr : 0 < r) (hw : 0 < w) (hne : ss / (w / r - 1) ≠ 0)
    (hne1 : w / r - 1 ≠ 0) :
    r * deriv (fun r ↦ ss / (w / r - 1)) r / (ss / (w / r - 1)) = w / r / (w / r - 1) := by
  have hder : HasDerivAt (fun r ↦ ss / (w / r - 1)) _ r :=
    (hasDerivAt_const _ ss).fun_div (((hasDerivAt_const _ w).fun_div (hasDerivAt_id' _) (by positivity)).sub_const 1) hne1
  rw [hder.deriv]
  field_simp
  ring

/-- When the dense oxide's ratio a is used for a film of relative density p, the salt thickness gives p times the true depth and the surface rise gives (p * a - 1) / (a - 1) times it. These two factors differ by (1 - p) / (a - 1). -/
theorem relative_depth_from_thickness_sub_from_rise (a p : ℝ) (ha : 0 < a) (hp : 0 < p) (hne : a - 1 ≠ 0) :
    p - (p * a - 1) / (a - 1) = (1 - p) / (a - 1) := by
  field_simp
  ring

end EtchDepthOfSioFromThe
